import Mathlib

/-!
# Logarithmic chlorine uptake over a barrier that rises with coverage

Cl₂ adsorbs on a uniform Si(100) surface at constant pressure and temperature. The time t starts when the first chlorine monolayer is complete; θ is the extra coverage in monolayers. The adsorption barrier is E₀ + ww·θ, where ww is its rise per monolayer. The thermal energy is kT, rr is the uptake rate at t = 0 in monolayers per unit time, and bb = kT/ww is the coverage that raises the barrier by kT.

Without site filling or chlorine loss, dθ/dt = rr·exp(−θ/bb) with θ(0) = 0, giving the logarithmic law θ = bb·log(1 + rr·t/bb), where log is the natural logarithm.

With site filling, the surface holds at most tm extra monolayers, and each molecule needs two free sites, occupied independently. The adsorption rate at extra coverage y is then rr·(1 − y/tm)²·exp(−y/bb).
-/

open Real

namespace LogarithmicChlorineUptakeOverABarrier

/-- The logarithmic law θ = (kT/ww)·log(1 + ww·rr·t/kT) gives zero extra coverage at t = 0. -/
theorem logarithmic_law_coverage_zero_at_start (kT ww rr : ℝ) (hkT : 0 < kT) (hww : 0 < ww) (hrr : 0 < rr) :
    kT / ww * log (1 + ww * rr * 0 / kT) = 0 := by
  norm_num

/-- For t > 0, the time derivative of the extra coverage bb·log(1 + rr·t/bb) is bb/(t + bb/rr). -/
theorem logarithmic_law_uptake_rate (rr t bb : ℝ) (hrr : 0 < rr) (ht : 0 < t) (hbb : 0 < bb) :
    deriv (fun t ↦ bb * log (1 + rr * t / bb)) t = bb / (t + bb / rr) := by
  have hder : HasDerivAt (fun t ↦ bb * log (1 + rr * t / bb)) _ t :=
    (((((hasDerivAt_id' _).const_mul rr).div_const bb).const_add 1).log (by positivity)).const_mul bb
  rw [hder.deriv]
  field_simp
  ring

/-- At extra coverage y > 0 with y ≠ tm, the derivative with respect to y of the factor (1 − y/tm)²·exp(−y/bb) in the adsorption rate equals −(1/bb + 2/(tm − y)) times that factor. -/
theorem coverage_derivative_of_site_and_barrier_factor (bb y tm : ℝ) (hbb : 0 < bb) (hy : 0 < y) (htm : 0 < tm) (hne : tm - y ≠ 0) :
    deriv (fun y ↦ (1 - y / tm) ^ 2 * exp ((-y) / bb)) y = (-(1 / bb + 2 / (tm - y))) * (1 - y / tm) ^ 2 * exp ((-y) / bb) := by
  have hder : HasDerivAt (fun y ↦ (1 - y / tm) ^ 2 * exp ((-y) / bb)) _ y :=
    ((((hasDerivAt_id' _).div_const tm).const_sub 1).fun_pow 2).fun_mul ((hasDerivAt_id' _).fun_neg.div_const bb).exp
  rw [hder.deriv]
  grind

end LogarithmicChlorineUptakeOverABarrier
